import Mathlib

/-!
# Composition drift of SiGe in a plug-flow reactor: response of the weight x(1−x)

Dilute disilane and germane in steady, isothermal plug flow (constant volume flow Q) grow a film with germanium fraction x. The premises are y = x/(1−x) = m·nGe/nSi, with constant preference factor m and local atom flows nGe and nSi, and first-order silicon deposition with coefficient k. Then ln y is linear in the coated area passed. The drift, x at the growth zone's leading edge minus x at its trailing edge, equals the drop in ln y times the zone average of the weight x(1−x) = y/(1+y)².

At every position, doubling the germane flow doubles y, doubling the disilane flow halves it, and an upstream coated area Aup multiplies it by exp(−(m−1)·k·Aup/Q). In the theorems, fv is this last factor, yv is the local Ge/Si ratio y of the film before the change, and ellv is ln y.
-/

open Real

namespace CompositionDriftOfSigeInA

/-- The derivative of the germanium fraction x = 1/(1 + exp(−ln y)) with respect to ln y is the weight y/(1+y)², where y = exp(ellv). -/
theorem deriv_germanium_fraction_wrt_log_ratio (ellv : ℝ) :
    deriv (fun ellv ↦ 1 / (1 + exp (-ellv))) ellv = exp ellv / (1 + exp ellv) ^ 2 := by
  have hder : HasDerivAt (fun ellv ↦ 1 / (1 + exp (-ellv))) _ ellv :=
    (hasDerivAt_const _ 1).fun_div ((hasDerivAt_id' _).fun_neg.exp.const_add 1) (by positivity)
  rw [hder.deriv]
  simp only [Real.exp_add, Real.exp_sub, Real.exp_neg]
  field_simp
  ring

/-- When y > 0 is doubled, as by doubling the germane flow, the weight y/(1+y)² is multiplied by 2(1+y)²/(1+2y)². -/
theorem weight_ratio_germane_doubled (yv : ℝ) (hyv : 0 < yv) :
    2 * yv / (1 + 2 * yv) ^ 2 / (yv / (1 + yv) ^ 2) = 2 * (1 + yv) ^ 2 / (1 + 2 * yv) ^ 2 := by
  field_simp

/-- In the weight ratio 2(1+y)²/(1+2y)² for doubled germane flow, the numerator minus the denominator equals 1 − 2y². -/
theorem germane_doubled_ratio_numerator_sub_denominator (yv : ℝ) (hyv : 0 < yv) :
    2 * (1 + yv) ^ 2 - (1 + 2 * yv) ^ 2 = 1 - 2 * yv ^ 2 := by
  ring

/-- When y > 0 is halved, as by doubling the disilane flow, the weight y/(1+y)² is multiplied by 2(1+y)²/(2+y)². -/
theorem weight_ratio_disilane_doubled (yv : ℝ) (hyv : 0 < yv) :
    yv / 2 / (1 + yv / 2) ^ 2 / (yv / (1 + yv) ^ 2) = 2 * (1 + yv) ^ 2 / (2 + yv) ^ 2 := by
  field_simp

/-- In the weight ratio 2(1+y)²/(2+y)² for doubled disilane flow, the denominator minus the numerator equals 2 − y². -/
theorem disilane_doubled_ratio_denominator_sub_numerator (yv : ℝ) (hyv : 0 < yv) :
    (2 + yv) ^ 2 - 2 * (1 + yv) ^ 2 = 2 - yv ^ 2 := by
  ring

/-- When y > 0 is multiplied by a factor fv > 0, as by adding a coated area upstream, the weight y/(1+y)² is multiplied by fv·(1+y)²/(1+fv·y)². -/
theorem weight_ratio_upstream_area_added (yv fv : ℝ) (hyv : 0 < yv) (hfv : 0 < fv) :
    fv * yv / (1 + fv * yv) ^ 2 / (yv / (1 + yv) ^ 2) = fv * (1 + yv) ^ 2 / (1 + fv * yv) ^ 2 := by
  field_simp

end CompositionDriftOfSigeInA
